import Mathlib

/-!
# Gaussian pair centres and the cost of early versus late contraction of electron-repulsion integrals

Electron-repulsion integrals involve four Gaussian shells with centres A, B (bra) and C, D (ket). aa, bb, cc, dd are positive primitive exponents; xa, xb, xc, xd are the centres' coordinates along one Cartesian axis, and xr is an electron's.

Each shell has kk primitives shared by nn contracted functions. For the class (sp|sp), the late path applies recurrences to primitives, then contracts; the early path contracts exponent-scaled seed integrals first. Both contract ket before bra. Each term of a linear combination costs one unit, coefficients are free, and seeds cost xs per primitive quartet. ML and ME count recurrence terms per primitive quartet (late) and per contracted quartet (early). N1E and N2E count the quantities formed by the early ket and bra contractions per choice of contracted functions; the late path forms nine in each. Counts and cost formulas are taken as given.
-/

open Real

namespace GaussianPairCentresAndTheCost

/-- Along one axis, the sum aa·(xr − xa)² + bb·(xr − xb)² from two Gaussians equals aa·bb·(xa − xb)²/(aa + bb) plus (aa + bb) times the squared distance of xr from the pair centre (aa·xa + bb·xb)/(aa + bb). -/
theorem gaussian_pair_exponent_completed_square (aa bb xr xa xb : ℝ) (haa : 0 < aa) (hbb : 0 < bb) :
    aa * (xr - xa) ^ 2 + bb * (xr - xb) ^ 2 = aa * bb * (xa - xb) ^ 2 / (aa + bb) + (aa + bb) * (xr - (aa * xa + bb * xb) / (aa + bb)) ^ 2 := by
  field_simp
  ring

/-- Along one axis, the bra pair centre minus the ket pair centre, each an exponent-weighted mean of its two centres, equals (xb − xd) + aa/(aa + bb)·(xa − xb) − cc/(cc + dd)·(xc − xd). -/
theorem pair_centre_difference_from_centre_separations (aa bb cc dd xa xb xc xd : ℝ) (haa : 0 < aa) (hbb : 0 < bb) (hcc : 0 < cc) (hdd : 0 < dd) :
    (aa * xa + bb * xb) / (aa + bb) - (cc * xc + dd * xd) / (cc + dd) = xb - xd + aa / (aa + bb) * (xa - xb) - cc / (cc + dd) * (xc - xd) := by
  field_simp
  ring

/-- With the (sp|sp) counts ML = 57, ME = 108, N1E = 8 and N2E = 14, the cost of the late path minus that of the early path is (ML + nn²)·kk⁴ − 5·nn⁴·kk² − ME·nn⁴. The seed cost xs cancels. -/
theorem sp_sp_late_minus_early_path_cost (kk nn xs ME ML N1E N2E : ℝ) (hkk : 0 < kk) (hnn : 0 < nn) (hxs : 0 < xs)
    (eME : ME = 9 * 3 + 6 * 3 + (6 * 3 + 3) + 12 * 2 + 9 * 2)
    (eML : ML = 3 + 3 + 6 + 3 + 12 * 2 + 9 * 2) (eN1E : N1E = 1 + 4 + 3)
    (eN2E : N2E = 1 + 7 + 6) :
    (xs + ML + 9 * nn ^ 2) * kk ^ 4 + 9 * nn ^ 4 * kk ^ 2 - ((xs + N1E * nn ^ 2) * kk ^ 4 + N2E * nn ^ 4 * kk ^ 2 + ME * nn ^ 4) = (ML + nn ^ 2) * kk ^ 4 - 5 * nn ^ 4 * kk ^ 2 - ME * nn ^ 4 := by
  subst eN2E eN1E eML eME
  ring

end GaussianPairCentresAndTheCost
